import Mathlib

/-!
# Potential in an undoped n-channel fin: sidewall and drain boundary conditions

An undoped n-channel fin is gated on both sidewalls through a charge-free insulator acting as a capacitance. Mobile charge is neglected, the potential is parabolic across the fin, and Laplace's equation is imposed on the mid-plane.

The fin has width w and permittivity es; ci is the insulator capacitance per unit sidewall area. The coordinate y runs across the fin from the mid-plane, with sidewalls at ±w/2. The mid-plane potential at a given cross-section is f, and g is the gate drive, the gate voltage minus the flat-band voltage. The gate length is ll, and k is the scale length, with k² = w²/8 + es·w/(2·ci) in the model. Position x runs from source (0) to drain (ll), where the mid-plane potential is held at b and b + v respectively, v being the drain bias. All parameters are taken positive.
-/

open Real

namespace PotentialInAnUndopedNChannel

/-- The potential f + a·y² with a = (g − f)/(w²/4 + es·w/ci) satisfies continuity of the normal displacement at the sidewall y = w/2: es times its y-derivative there equals ci times the difference between the gate drive g and the sidewall potential. -/
theorem parabolic_potential_satisfies_sidewall_condition (f g w es ci : ℝ) (hf : 0 < f) (hg : 0 < g) (hw : 0 < w) (hes : 0 < es) (hci : 0 < ci) :
    es * deriv (fun y ↦ f + (g - f) / (w ^ 2 / 4 + es * w / ci) * y ^ 2) (w / 2) = ci * (g - (f + (g - f) / (w ^ 2 / 4 + es * w / ci) * (w / 2) ^ 2)) := by
  have hder : HasDerivAt (fun y ↦ f + (g - f) / (w ^ 2 / 4 + es * w / ci) * y ^ 2) _ (w / 2) :=
    (((hasDerivAt_id' _).fun_pow 2).const_mul ((g - f) / (w ^ 2 / 4 + es * w / ci))).const_add f
  rw [hder.deriv]
  field_simp
  ring

/-- The mid-plane potential g + (b + v/2 − g)·cosh s/cosh u + (v/2)·sinh s/sinh u, with s = (x − ll/2)/k and u = ll/(2k), equals b + v at the drain end x = ll. -/
theorem midplane_potential_takes_drain_value (g ll k b v : ℝ) (hg : 0 < g) (hll : 0 < ll) (hk : 0 < k) (hb : 0 < b) (hv : 0 < v) :
    g + (b + v / 2 - g) * cosh ((ll - ll / 2) / k) / cosh (ll / (2 * k)) + v / 2 * sinh ((ll - ll / 2) / k) / sinh (ll / (2 * k)) = b + v := by
  field_simp
  ring

end PotentialInAnUndopedNChannel
